import Mathlib

/-!
# Two-level model of coexisting nonpolar and polar phases: entropy and high-temperature coexistence field

A film is nonpolar or polar, and within a phase its cells are independent two-level systems. A nonpolar cell has levels 0 and a, without dipole. A polar cell has levels u and u + b, both with dipole p along the electric field. The gaps a and b are positive energies.

With temperature T and Boltzmann constant k_B, let y = 1/(k_B T). The phases coexist where their partition functions per cell are equal, at the field E* = [u + L(y)/y]/p, where L(y) = ln[(1 + exp(−a y))/(1 + exp(−b y))]. Since L(0) = 0, the derivative of L with respect to y at 0 is the high-temperature limit of pE* − u.

For a cell with gap δ, let x = δ/(k_B T). Its entropy in units of k_B is σ(x) = ln(1 + exp(−x)) + x/(exp(x) + 1).
-/

open Real

namespace TwoLevelModelOfCoexistingNonpolar

/-- For x > 0, the derivative of the two-level entropy σ with respect to the reduced gap x is −x exp(x)/(exp(x) + 1)². -/
theorem two_level_entropy_deriv_reduced_gap (x : ℝ) (hx : 0 < x) :
    deriv (fun x ↦ log (1 + exp (-x)) + x / (exp x + 1)) x = (-x) * exp x / (exp x + 1) ^ 2 := by
  have hder : HasDerivAt (fun x ↦ log (1 + exp (-x)) + x / (exp x + 1)) _ x :=
    (((hasDerivAt_id' _).fun_neg.exp.const_add 1).log (by positivity)).fun_add ((hasDerivAt_id' _).fun_div ((hasDerivAt_id' _).exp.add_const 1) (by positivity))
  rw [hder.deriv]
  simp only [Real.exp_add, Real.exp_sub, Real.exp_neg]
  field_simp
  ring

/-- For positive gaps a (nonpolar) and b (polar), the logarithm L of the ratio of the two-level sums 1 + exp(−a y) and 1 + exp(−b y) has derivative (b − a)/2 with respect to the inverse temperature y at y = 0. -/
theorem log_partition_ratio_deriv_at_zero_inverse_temperature (a b : ℝ) (ha : 0 < a) (hb : 0 < b) :
    deriv (fun y ↦ log ((1 + exp ((-a) * y)) / (1 + exp ((-b) * y)))) 0 = (b - a) / 2 := by
  have hder : HasDerivAt (fun y ↦ log ((1 + exp ((-a) * y)) / (1 + exp ((-b) * y)))) _ 0 :=
    ((((hasDerivAt_id' _).const_mul (-a)).exp.const_add 1).fun_div (((hasDerivAt_id' _).const_mul (-b)).exp.const_add 1) (by positivity)).log (by positivity)
  rw [hder.deriv]
  simp
  ring

end TwoLevelModelOfCoexistingNonpolar
